import Mathlib

/-!
# Curvature and stored energy of a closed silicon–silica wafer pair

A (001) silicon wafer, oxidized on top, closes against a silica wafer above. Both are unloaded, linearly elastic Kirchhoff plates with common spherical curvature k (bowl positive). For silicon and silica respectively, ha, hb are thicknesses, Ma, Mb biaxial moduli, Sa, Sb stretching stiffnesses Mh, Ba, Bb rigidities Mh³/12, ka, kb free curvatures. Each stores S·(midplane strain)² + B·(curvature change)² per area.

Silicon's elastic constants C₁₁, C₁₂, C₄₄ are ca, cb, cg; strains are ss = (εxx+εyy)/2, dd = (εxx−εyy)/2, gg = εxy, ez = εzz. The oxide carries a fixed force per length fs (tension positive); e0 is silicon's midplane strain from the flat, unstressed state.

With freely sliding faces, kS, US, etaS are the pair's equilibrium curvature, energy per area and face strain mismatch (silica minus silicon). With sliding forbidden, the curvature is kcS. HS is the mean thickness, CS the compliance 1/Sa+1/Sb+HS²/(Ba+Bb).
-/

open Real

namespace CurvatureAndStoredEnergyOfA

/-- For a cubic solid without transverse shear, the derivative of the elastic energy per volume with respect to ez, which is the stress σzz, equals ca·ez + 2·cb·ss. -/
theorem normal_stress_of_cubic_layer (ca cb cg ss dd gg ez : ℝ) (hca : 0 < ca) (hcb : 0 < cb) (hcg : 0 < cg) :
    deriv (fun ez ↦ ca * ((ss + dd) ^ 2 + (ss - dd) ^ 2 + ez ^ 2) / 2 + cb * ((ss + dd) * (ss - dd) + (ss + dd) * ez + (ss - dd) * ez) + 2 * cg * gg ^ 2) ez = ca * ez + 2 * cb * ss := by
  have hder : HasDerivAt (fun ez ↦ ca * ((ss + dd) ^ 2 + (ss - dd) ^ 2 + ez ^ 2) / 2 + cb * ((ss + dd) * (ss - dd) + (ss + dd) * ez + (ss - dd) * ez) + 2 * cg * gg ^ 2) _ ez :=
    ((((((hasDerivAt_id' _).fun_pow 2).const_add ((ss + dd) ^ 2 + (ss - dd) ^ 2)).const_mul ca).div_const 2).fun_add (((((hasDerivAt_id' _).const_mul (ss + dd)).const_add ((ss + dd) * (ss - dd))).fun_add ((hasDerivAt_id' _).const_mul (ss - dd))).const_mul cb)).add_const (2 * cg * gg ^ 2)
  rw [hder.deriv]
  ring

/-- At ez = −2·cb·ss/ca, where σzz vanishes, the energy per volume is M·ss² + P·dd² + Q·gg², with M = ca + cb − 2·cb²/ca, P = ca − cb and Q = 2·cg. -/
theorem plane_stress_energy_of_cubic_layer (ca cb cg ss dd gg : ℝ) (hca : 0 < ca) (hcb : 0 < cb) (hcg : 0 < cg) :
    ca * ((ss + dd) ^ 2 + (ss - dd) ^ 2 + ((-2) * cb * ss / ca) ^ 2) / 2 + cb * ((ss + dd) * (ss - dd) + (ss + dd) * ((-2) * cb * ss / ca) + (ss - dd) * ((-2) * cb * ss / ca)) + 2 * cg * gg ^ 2 = (ca + cb - 2 * cb ^ 2 / ca) * ss ^ 2 + (ca - cb) * dd ^ 2 + 2 * cg * gg ^ 2 := by
  field_simp
  ring

/-- The energy per area of the silicon wafer with its film equals, up to a constant, a sum of two squares with the unchanged stiffnesses Sa and Ba. They are centred on the midplane strain −fs/Sa and on Stoney's curvature fs·ha/(2·Ba). -/
theorem oxide_film_shifts_free_strain_and_curvature (Ba Sa ha e0 fs k : ℝ) (hBa : 0 < Ba) (hSa : 0 < Sa) (hha : 0 < ha) :
    Sa * e0 ^ 2 + Ba * k ^ 2 + 2 * fs * (e0 - ha * k / 2) = Sa * (e0 + fs / Sa) ^ 2 + Ba * (k - fs * ha / (2 * Ba)) ^ 2 - fs ^ 2 / Sa - Ba * (fs * ha / (2 * Ba)) ^ 2 := by
  field_simp
  ring

/-- At any common curvature k, the bending energy per area of the two wafers is US + (Ba + Bb)·(k − kS)². Here kS is the rigidity-weighted mean of the free curvatures and US = Ba·Bb/(Ba + Bb)·(ka − kb)². -/
theorem pair_bending_energy_completed_square (Ba Bb k ka kb US kS : ℝ) (hBa : 0 < Ba) (hBb : 0 < Bb)
    (eUS : US = Ba * Bb / (Ba + Bb) * (ka - kb) ^ 2)
    (ekS : kS = (Ba * ka + Bb * kb) / (Ba + Bb)) :
    Ba * (k - ka) ^ 2 + Bb * (k - kb) ^ 2 = US + (Ba + Bb) * (k - kS) ^ 2 := by
  subst ekS eUS
  field_simp
  ring

/-- In going from its free curvature to kS, the silicon wafer changes its curvature by −Bb·(ka − kb)/(Ba + Bb). -/
theorem silicon_curvature_change_on_closure (Ba Bb ka kb kS : ℝ) (hBa : 0 < Ba) (hBb : 0 < Bb)
    (ekS : kS = (Ba * ka + Bb * kb) / (Ba + Bb)) :
    kS - ka = (-Bb) * (ka - kb) / (Ba + Bb) := by
  subst ekS
  field_simp
  ring

/-- In going from its free curvature to kS, the silica wafer changes its curvature by Ba·(ka − kb)/(Ba + Bb). -/
theorem silica_curvature_change_on_closure (Ba Bb ka kb kS : ℝ) (hBa : 0 < Ba) (hBb : 0 < Bb)
    (ekS : kS = (Ba * ka + Bb * kb) / (Ba + Bb)) :
    kS - kb = Ba * (ka - kb) / (Ba + Bb) := by
  subst ekS
  field_simp
  ring

/-- When both wafers bend from their free curvatures to kS with no change of midplane strain, the strain change of the silica face minus that of the silicon face is etaS = (hb·Ba − ha·Bb)·(ka − kb)/(2·(Ba + Bb)). -/
theorem face_strain_mismatch_on_closure (Ba Bb ha hb ka kb etaS kS : ℝ) (hBa : 0 < Ba) (hBb : 0 < Bb) (hha : 0 < ha)
    (hhb : 0 < hb) (eetaS : etaS = (hb * Ba - ha * Bb) * (ka - kb) / (2 * (Ba + Bb)))
    (ekS : kS = (Ba * ka + Bb * kb) / (Ba + Bb)) :
    ha * (kS - ka) / 2 + hb * (kS - kb) / 2 = etaS := by
  subst ekS eetaS
  field_simp
  ring

/-- With each rigidity written as Mh³/12, the factor (hb·Ba − ha·Bb)/2 of the face strain mismatch equals ha·hb·(Ma·ha² − Mb·hb²)/24. -/
theorem mismatch_factor_in_biaxial_moduli (Ma Mb ha hb : ℝ) (hMa : 0 < Ma) (hMb : 0 < Mb) (hha : 0 < ha) (hhb : 0 < hb) :
    (hb * Ma * ha ^ 3 / 12 - ha * Mb * hb ^ 3 / 12) / 2 = ha * hb * (Ma * ha ^ 2 - Mb * hb ^ 2) / 24 := by
  ring

/-- Take the curvature kcS = kS − HS·etaS/((Ba + Bb)·CS), the silicon midplane strain etaS/(Sa·CS), and the silica midplane strain that makes the face strain mismatch zero, both strains counted from the free states. The stretching and bending energy per area of the pair is then US + etaS²/CS. -/
theorem energy_with_faces_held_in_register (Ba Bb Sa Sb ha hb ka kb HS CS US etaS kS kcS : ℝ) (hBa : 0 < Ba) (hBb : 0 < Bb)
    (hSa : 0 < Sa) (hSb : 0 < Sb) (hha : 0 < ha) (hhb : 0 < hb) (eHS : HS = (ha + hb) / 2)
    (eCS : CS = 1 / Sa + 1 / Sb + HS ^ 2 / (Ba + Bb))
    (eUS : US = Ba * Bb / (Ba + Bb) * (ka - kb) ^ 2)
    (eetaS : etaS = (hb * Ba - ha * Bb) * (ka - kb) / (2 * (Ba + Bb)))
    (ekS : kS = (Ba * ka + Bb * kb) / (Ba + Bb))
    (ekcS : kcS = kS - HS * etaS / ((Ba + Bb) * CS)) :
    Sa * (etaS / (Sa * CS)) ^ 2 + Sb * (etaS / (Sa * CS) - ha * (kcS - ka) / 2 - hb * (kcS - kb) / 2) ^ 2 + Ba * (kcS - ka) ^ 2 + Bb * (kcS - kb) ^ 2 = US + etaS ^ 2 / CS := by
  subst ekcS ekS eetaS eUS eCS eHS
  field_simp
  ring

end CurvatureAndStoredEnergyOfA
